import Mathlib

/-!
# Bending of a spacer released from its mandrel

A thin spacer of height H and thickness w stands on a fixed base. Before its removal, the mandrel pushes one face outward with uniform pressure p and drags it upward with uniform shear traction τ (tau). The spacer is a uniform, linear elastic strip with small rotations, and its cross-sections stay plane and normal to the midline. B is its bending stiffness per unit length of line, and z is the height above the base.

Displacements of the midline are counted toward the vacated core, from the position just before release. The theorems start from these bending shapes:
- release of the pressure: p z² (6H² − 4Hz + z²)/(24B)
- release of the shear: τ w z² (3H − z)/(12B)
- a unit force per length at the tip, toward the core: z² (3H − z)/(6B)
-/

open Real

namespace BendingOfASpacerReleasedFrom

/-- In the bending shape caused by release of the pressure, the displacement at half height is 17/48 of the displacement at the tip. -/
theorem pressure_half_height_to_tip_ratio (p H B : ℝ) (hp : 0 < p) (hH : 0 < H) (hB : 0 < B)
    (hne : p * H ^ 2 * (6 * H ^ 2 - 4 * H * H + H ^ 2) / (24 * B) ≠ 0) :
    p * (H / 2) ^ 2 * (6 * H ^ 2 - 4 * H * (H / 2) + (H / 2) ^ 2) / (24 * B) / (p * H ^ 2 * (6 * H ^ 2 - 4 * H * H + H ^ 2) / (24 * B)) = 17 / 48 := by
  field_simp
  ring

/-- In the bending shape caused by release of the shear, the displacement at half height is 5/16 of the displacement at the tip. -/
theorem shear_half_height_to_tip_ratio (tau H w B : ℝ) (htau : 0 < tau) (hH : 0 < H) (hw : 0 < w) (hB : 0 < B)
    (hne : tau * w * H ^ 2 * (3 * H - H) / (12 * B) ≠ 0) :
    tau * w * (H / 2) ^ 2 * (3 * H - H / 2) / (12 * B) / (tau * w * H ^ 2 * (3 * H - H) / (12 * B)) = 5 / 16 := by
  field_simp
  ring

/-- For the shear traction τ = −3pH/(4w), the displacements from pressure and shear at height z add up to p z² (H − z)(3H − 2z)/(48B). -/
theorem combined_shape_at_balancing_shear (p H w z B : ℝ) (hp : 0 < p) (hH : 0 < H) (hw : 0 < w) (hz : 0 < z) (hB : 0 < B) :
    p * z ^ 2 * (6 * H ^ 2 - 4 * H * z + z ^ 2) / (24 * B) + (-3) * p * H / (4 * w) * w * z ^ 2 * (3 * H - z) / (12 * B) = p * z ^ 2 * (H - z) * (3 * H - 2 * z) / (48 * B) := by
  field_simp
  ring

/-- Under a unit force at the tip, the displacement gained between half height and the tip is 11/16 of the tip displacement. -/
theorem tip_force_upper_half_deflection_share (H B : ℝ) (hH : 0 < H) (hB : 0 < B) (hne : H ^ 2 * (3 * H - H) / (6 * B) ≠ 0) :
    1 - (H / 2) ^ 2 * (3 * H - H / 2) / (6 * B) / (H ^ 2 * (3 * H - H) / (6 * B)) = 11 / 16 := by
  field_simp
  ring

end BendingOfASpacerReleasedFrom
